import Mathlib

/-!
# Thermal Cone of a Macrospin under a Subcritical Prebias Current

The free layer of a magnetic tunnel junction is a single macrospin at a small angle θ from its easy axis. A prebias current acts on it first, then a write pulse; both drive it away from its initial direction. Thermal noise is white, with a strength independent of the current, and the layer starts in equilibrium at zero current. In units of the critical current, the prebias is b = 1/(1 + q) with q > 0, and the write current is w = 1 + d with d > 0. The prebias lasts for the reduced time s, which is the actual duration times αγB_k/(1 + α²), with damping constant α, gyromagnetic ratio γ and anisotropy field B_k. V is the mean square angle ⟨θ²⟩ after the prebias, multiplied by the thermal stability factor Δ (energy barrier over k_BT).
-/

open Real

namespace ThermalConeOfAMacrospinUnder

/-- The scaled mean square angle V = (1 − b exp(−2(1 − b)s))/(1 − b) satisfies the rate equation dV/ds = −2(1 − b)V + 2 under the prebias. -/
theorem prebias_mean_square_angle_satisfies_rate_equation (q s b V : ℝ) (hq : 0 < q) (hs : 0 < s) (hne : 1 - b ≠ 0) (hne1 : 1 - 1 / (1 + q) ≠ 0)
    (eb : b = 1 / (1 + q)) (eV : V = (1 - b * exp ((-2) * (1 - b) * s)) / (1 - b)) :
    deriv (fun s ↦ (1 - 1 / (1 + q) * exp ((-2) * (1 - 1 / (1 + q)) * s)) / (1 - 1 / (1 + q))) s = (-2) * (1 - b) * V + 2 := by
  subst eV eb
  have hder : HasDerivAt (fun s ↦ (1 - 1 / (1 + q) * exp ((-2) * (1 - 1 / (1 + q)) * s)) / (1 - 1 / (1 + q))) _ s :=
    ((((hasDerivAt_id' _).const_mul ((-2) * (1 - 1 / (1 + q)))).exp.const_mul (1 / (1 + q))).const_sub 1).div_const (1 - 1 / (1 + q))
  rw [hder.deriv]
  grind

/-- The mean square angle after a fully equilibrated prebias, 1/(1 − b), and the contribution of noise during the write pulse, 1/(w − 1), both scaled by Δ, add up to the effective initial value (w − b)/((1 − b)(w − 1)). -/
theorem effective_initial_cone_after_equilibrated_prebias (d q b w : ℝ) (hd : 0 < d) (hq : 0 < q) (hne : 1 - b ≠ 0) (hne1 : w - 1 ≠ 0)
    (hne2 : (1 - b) * (w - 1) ≠ 0) (eb : b = 1 / (1 + q)) (ew : w = 1 + d) :
    1 / (1 - b) + 1 / (w - 1) = (w - b) / ((1 - b) * (w - 1)) := by
  subst ew eb
  grind

end ThermalConeOfAMacrospinUnder
